import Mathlib

/-!
# Phonon transmission through a layer between two chains

Two identical semi-infinite harmonic chains with atomic mass m and springs K are joined by a layer of mass M, which a spring k connects to the end atom of each chain. A vibration has angular frequency ω. In the theorems, s = mω²/K is the dimensionless squared frequency, f = k/K the ratio of the spring constants and mu = M/m the ratio of the masses. The band of the chains is 0 < s < 4.

The Green function between the two end atoms, multiplied by K/m, is f²/(x(xY − 2f²)), with Y = mu·s − 2f and x = s/2 − f + (i/2)√(s(4 − s)). The resulting phonon transmission is

T = f⁴(4 − s) / ([f² + (1 − f)s]·[(1 − f)(mu·s − 2f)² + 4f³ + f²·mu·(mu − 2)s]).
-/

open Real

namespace PhononTransmissionThroughALayerBetween

/-- The expansion of |xY − 2f²|², written with |x|² = f² + (1 − f)s and 2 Re x = s − 2f, equals s times the second bracket in the denominator of T. -/
theorem green_denominator_modulus_sq_factorization (s f mu : ℝ) (hs : 0 < s) (hf : 0 < f) (hmu : 0 < mu) :
    (mu * s - 2 * f) ^ 2 * (f ^ 2 + (1 - f) * s) - 2 * f ^ 2 * (mu * s - 2 * f) * (s - 2 * f) + 4 * f ^ 4 = s * ((1 - f) * (mu * s - 2 * f) ^ 2 + 4 * f ^ 3 + f ^ 2 * mu * (mu - 2) * s) := by
  ring

/-- At s = 0 the transmission formula has the value 1, for any positive spring ratio f and mass ratio mu. -/
theorem transmission_formula_eq_one_at_zero_frequency (f mu : ℝ) (hf : 0 < f) (hmu : 0 < mu)
    (hne : (f ^ 2 + (1 - f) * 0) * ((1 - f) * (mu * 0 - 2 * f) ^ 2 + 4 * f ^ 3 + f ^ 2 * mu * (mu - 2) * 0) ≠ 0) :
    f ^ 4 * (4 - 0) / ((f ^ 2 + (1 - f) * 0) * ((1 - f) * (mu * 0 - 2 * f) ^ 2 + 4 * f ^ 3 + f ^ 2 * mu * (mu - 2) * 0)) = 1 := by
  grind

/-- For f = mu = 1, a uniform chain without an interface, the transmission formula gives 1 at every s > 0 where its denominator is not zero. -/
theorem transmission_formula_eq_one_for_uniform_chain (s : ℝ) (hs : 0 < s)
    (hne : (1 ^ 2 + (1 - 1) * s) * ((1 - 1) * (1 * s - 2 * 1) ^ 2 + 4 * 1 ^ 3 + 1 ^ 2 * 1 * (1 - 2) * s) ≠ 0) :
    1 ^ 4 * (4 - s) / ((1 ^ 2 + (1 - 1) * s) * ((1 - 1) * (1 * s - 2 * 1) ^ 2 + 4 * 1 ^ 3 + 1 ^ 2 * 1 * (1 - 2) * s)) = 1 := by
  grind

end PhononTransmissionThroughALayerBetween
